import Mathlib

/-!
# Self-energy term and fugacity–density relation of a dilute Coulomb gas at one loop

Two species of classical charge carriers obey Boltzmann statistics in a medium of uniform permittivity εε₀ at temperature T, with β = 1/(k_B T). Their fugacities l1, l2 have the dimension of a density, and z1, z2 are the magnitudes of their charge numbers. The Bjerrum length is lb = βe²/(4πεε₀), and L is the wave-number cutoff of the Coulomb potential. All are positive. With this cutoff, a carrier of species i has the self-energy sᵢ = zᵢ²·lb·L/π in units of k_B T. The inverse screening length built from the fugacities is κ = √(4π·lb·(l1·z1² + l2·z2²)).

Taken as given is the one-loop pressure P for κ ≪ L, with the self-energy excluded: βP = l1 + l2 + κ³/(12π). The density of species 1 is ρ₁ = l1·∂(βP)/∂l1 at fixed l2, and likewise for species 2.
-/

open Real

namespace SelfEnergyTermAndFugacityDensity

/-- The self-energies of the two species, weighted by their fugacities, add up to a term linear in the cutoff and in κ²: l1·s₁ + l2·s₂ = L·κ²/(4π²). -/
theorem fugacity_weighted_self_energy_eq_cutoff_term (L lb l1 l2 z1 z2 : ℝ) (hL : 0 < L) (hlb : 0 < lb) (hl1 : 0 < l1) (hl2 : 0 < l2)
    (hz1 : 0 < z1) (hz2 : 0 < z2) :
    l1 * z1 ^ 2 * lb * L / π + l2 * z2 ^ 2 * lb * L / π = L * 4 * π * lb * (l1 * z1 ^ 2 + l2 * z2 ^ 2) / (4 * π ^ 2) := by
  field_simp

/-- For βP = l1 + l2 + κ³/(12π), with κ depending on the fugacities, the density ρ₁ = l1·∂(βP)/∂l1 of species 1 equals l1·(1 + z1²·lb·κ/2). -/
theorem density_from_one_loop_pressure (lb l1 l2 z1 z2 : ℝ) (hlb : 0 < lb) (hl1 : 0 < l1) (hl2 : 0 < l2) (hz1 : 0 < z1)
    (hz2 : 0 < z2) :
    l1 * deriv (fun l1 ↦ l1 + l2 + (√(4 * π * lb * (l1 * z1 ^ 2 + l2 * z2 ^ 2))) ^ 3 / (12 * π)) l1 = l1 * (1 + z1 ^ 2 * lb * √(4 * π * lb * (l1 * z1 ^ 2 + l2 * z2 ^ 2)) / 2) := by
  have hder : HasDerivAt (fun l1 ↦ l1 + l2 + (√(4 * π * lb * (l1 * z1 ^ 2 + l2 * z2 ^ 2))) ^ 3 / (12 * π)) _ l1 :=
    ((hasDerivAt_id' _).add_const l2).fun_add (((((((hasDerivAt_id' _).mul_const (z1 ^ 2)).add_const (l2 * z2 ^ 2)).const_mul (4 * π * lb)).sqrt (by positivity)).fun_pow 3).div_const (12 * π))
  rw [hder.deriv]
  field_simp
  ring

/-- The screening corrections to the two densities, l1·z1²·lb·κ/2 and l2·z2²·lb·κ/2, add up to κ³/(8π). -/
theorem sum_of_density_corrections_eq_kappa_cubed_div_eight_pi (lb l1 l2 z1 z2 : ℝ) (hlb : 0 < lb) (hl1 : 0 < l1) (hl2 : 0 < l2) (hz1 : 0 < z1)
    (hz2 : 0 < z2) :
    (l1 * z1 ^ 2 + l2 * z2 ^ 2) * lb * √(4 * π * lb * (l1 * z1 ^ 2 + l2 * z2 ^ 2)) / 2 = (√(4 * π * lb * (l1 * z1 ^ 2 + l2 * z2 ^ 2))) ^ 3 / (8 * π) := by
  field_simp
  rw [Real.sq_sqrt (by positivity)]
  ring

end SelfEnergyTermAndFugacityDensity
